import Mathlib

/-!
# Duty cycle of a block-copolymer film with swollen PMMA lamellae

A film consists of alternating vertical lamellae of poly(methyl methacrylate), PMMA, and a partner block. An alumina cycle multiplies the PMMA volume by the swelling factor sw and leaves the partner volume unchanged. The lamellae stay rectangular with fixed length, the pitch is fixed, and both blocks share one height before and after. With fr the initial PMMA volume fraction, also its width fraction, these premises give the height ratio (final over initial) 1 − fr + fr·sw and the duty cycle (final PMMA width, alumina included, over pitch) fr·sw/(1 − fr + fr·sw). The theorems start from these expressions. The shift is the duty cycle minus fr, and ep = sw − 1 is the relative PMMA volume gain. For growth in two steps, s1 and s2 are the swelling factors, and H1s and p1s are the height ratio and duty cycle after the first step.
-/

open Real

namespace DutyCycleOfABlockCopolymer

/-- The duty cycle minus the initial PMMA fraction equals fr(1 − fr)(sw − 1)/(1 + fr(sw − 1)). -/
theorem duty_cycle_shift_factored (fr sw : ℝ) (hfr : 0 < fr) (hsw : 0 < sw) (hne : 1 - fr + fr * sw ≠ 0)
    (hne1 : 1 + fr * (sw - 1) ≠ 0) :
    fr * sw / (1 - fr + fr * sw) - fr = fr * (1 - fr) * (sw - 1) / (1 + fr * (sw - 1)) := by
  field_simp
  ring

/-- At fixed initial PMMA fraction, the derivative of the duty cycle with respect to the relative volume gain ep, taken at ep = 0, is fr(1 − fr). -/
theorem duty_cycle_slope_at_zero_swelling (fr : ℝ) (hfr : 0 < fr) (hne : 1 + fr * 0 ≠ 0) :
    deriv (fun ep ↦ fr * (1 + ep) / (1 + fr * ep)) 0 = fr * (1 - fr) := by
  have hder : HasDerivAt (fun ep ↦ fr * (1 + ep) / (1 + fr * ep)) _ 0 :=
    (((hasDerivAt_id' _).const_add 1).const_mul fr).fun_div (((hasDerivAt_id' _).const_mul fr).const_add 1) (by positivity)
  rw [hder.deriv]
  ring

/-- At fixed swelling factor, the derivative of the duty-cycle shift with respect to the initial PMMA fraction fr is sw/H² − 1, where H = 1 − fr + fr·sw is the height ratio. -/
theorem duty_cycle_shift_deriv_wrt_initial_fraction (fr sw : ℝ) (hfr : 0 < fr) (hsw : 0 < sw) (hne : 1 - fr + fr * sw ≠ 0)
    (hne1 : (1 - fr + fr * sw) ^ 2 ≠ 0) :
    deriv (fun fr ↦ fr * sw / (1 - fr + fr * sw) - fr) fr = sw / (1 - fr + fr * sw) ^ 2 - 1 := by
  have hder : HasDerivAt (fun fr ↦ fr * sw / (1 - fr + fr * sw) - fr) _ fr :=
    (((hasDerivAt_id' _).mul_const sw).fun_div (((hasDerivAt_id' _).const_sub 1).fun_add ((hasDerivAt_id' _).mul_const sw)) hne).fun_sub (hasDerivAt_id' _)
  rw [hder.deriv]
  ring

/-- When a second swelling step starts from the duty cycle left by the first, the product of the two height ratios equals the height ratio of a single step with swelling factor s1·s2. -/
theorem two_step_height_ratio_eq_one_step (fr s1 s2 H1s p1s : ℝ) (hfr : 0 < fr) (hs1 : 0 < s1) (hs2 : 0 < s2) (hne : H1s ≠ 0)
    (eH1s : H1s = 1 - fr + fr * s1) (ep1s : p1s = fr * s1 / H1s) :
    H1s * (1 - p1s + p1s * s2) = 1 - fr + fr * s1 * s2 := by
  subst ep1s eH1s
  field_simp
  ring

end DutyCycleOfABlockCopolymer
